import Mathlib

/-!
# Inverse powers of the electron count in a flat-field calibration

An image from a line sensor is corrected by dividing it by an average of flat fields. The response is linear, and shot noise is the only noise. The symbol T is the number of electrons collected in one pixel, summed over all flats. It is a Poisson variable independent of the image, and a calibration with T = 0 is rejected. The mean and variance of the corrected signal depend on the averages of 1/T and 1/T². To find these, both are expanded in the reciprocal products Dₖ = 1/((T+1)(T+2)⋯(T+k)), whose Poisson averages are easy to compute. The theorems are the two algebraic identities for this step, with the products written out. They hold for every real T > 0 and involve no averaging.
-/

open Real

namespace InversePowersOfTheElectronCount

/-- For a flat-field electron count T > 0, the reciprocal 1/T equals D₁ + D₂ + 2D₃ plus the remainder 6D₃/T. -/
theorem inverse_flat_count_expansion (T : ℝ) (hT : 0 < T) :
    1 / T = 1 / (T + 1) + 1 / ((T + 1) * (T + 2)) + 2 / ((T + 1) * (T + 2) * (T + 3)) + 6 / (T * (T + 1) * (T + 2) * (T + 3)) := by
  field_simp
  ring

/-- For a flat-field electron count T > 0, the inverse square 1/T² equals D₂ + 3D₃ + (11 + 50/T + 24/T²)·D₄. -/
theorem inverse_square_flat_count_expansion (T : ℝ) (hT : 0 < T) :
    1 / T ^ 2 = 1 / ((T + 1) * (T + 2)) + 3 / ((T + 1) * (T + 2) * (T + 3)) + (11 + 50 / T + 24 / T ^ 2) / ((T + 1) * (T + 2) * (T + 3) * (T + 4)) := by
  field_simp
  ring

end InversePowersOfTheElectronCount
